import Mathlib

/-!
# Crowded ions and layer charging between blocking electrodes

A film with mobile cations and anions of charge ±q, each of mean density c, lies between two identical plane electrodes that block both ions. The film is modelled as cells of volume a³, each holding at most one ion; ions and empty cells mix ideally.

The first two theorems concern the steady state, with the middle of the film free of field and each ion's density there equal to c. Here y = qφ/(kT), where φ is the local potential relative to mid-film, and w = 2a³c is the occupied fraction of cells at mid-film.

The third concerns a small voltage step V. Thin layers at the electrodes charge through the ohmic interior; t is the time since the step and r = D/(λd), with D the diffusion coefficient of both ions, d the electrode distance, λ = √(εkT/(2q²c)) the Debye length and ε the permittivity.
-/

open Real

namespace CrowdedIonsAndLayerChargingBetween

/-- For the anion density c·exp(y)/(1 − w + w cosh y), the ratio of the anion-occupied fraction of cells to the empty fraction is its mid-film value (w/2)/(1 − w) times the Boltzmann factor exp(y). -/
theorem anion_to_empty_cell_ratio_eq_boltzmann (y w : ℝ) (hy : 0 < y) (hw : 0 < w) (hne : 1 - w * cosh y / (1 - w + w * cosh y) ≠ 0)
    (hne1 : 1 - w + w * cosh y ≠ 0) (hne2 : 1 - w ≠ 0) :
    w / 2 * exp y / (1 - w + w * cosh y) / (1 - w * cosh y / (1 - w + w * cosh y)) = w / 2 * exp y / (1 - w) := by
  grind

/-- The derivative with respect to y of log(1 − w + w cosh y)/w, the field energy density in units of 2ckT, is sinh y/(1 − w + w cosh y), the negative of the charge density in units of 2qc. -/
theorem deriv_field_energy_eq_neg_charge_density (y w : ℝ) (hy : 0 < y) (hw : 0 < w) (hne : 1 - w + w * cosh y ≠ 0) :
    deriv (fun y ↦ log (1 - w + w * cosh y) / w) y = sinh y / (1 - w + w * cosh y) := by
  have hder : HasDerivAt (fun y ↦ log (1 - w + w * cosh y) / w) _ y :=
    ((((hasDerivAt_id' _).cosh.const_mul w).const_add (1 - w)).log hne).div_const w
  rw [hder.deriv]
  field_simp

/-- Let the potential drop across the layer at the positive electrode, in units of V, be (1 − exp(−2rt))/2. Its derivative with respect to t is then r times the fraction of V that lies across the interior, which is 1 minus twice this drop. -/
theorem layer_drop_satisfies_charging_equation (t r : ℝ) (ht : 0 < t) (hr : 0 < r) :
    deriv (fun t ↦ (1 - exp ((-2) * r * t)) / 2) t = r * (1 - 2 * (1 - exp ((-2) * r * t)) / 2) := by
  have hder : HasDerivAt (fun t ↦ (1 - exp ((-2) * r * t)) / 2) _ t :=
    (((hasDerivAt_id' _).const_mul ((-2) * r)).exp.const_sub 1).div_const 2
  rw [hder.deriv]
  ring

end CrowdedIonsAndLayerChargingBetween
